import Mathlib

/-!
# A coupled wire pair: initial voltages and the error of the capacitance ratio

Two identical parallel wires each have capacitance g to ground and share a coupling capacitance k. Each is joined to an ideal source through resistance r; inductance and leakage are neglected. Wire 1 is held at voltage u and wire 2 at zero until they settle. At t = 0 the source of wire 1 switches to zero, and the wire voltages follow

V₁ = u(exp(−t/ta) + exp(−t/tb))/2,
V₂ = u(exp(−t/ta) − exp(−t/tb))/2,

where ta = r·g and tb = r(g + 2k) are the time constants of the common and differential modes. The capacitance ratio is κ = k/g = (tb/ta − 1)/2. Measured values of ta and tb have uncorrelated errors with standard deviations s1 and s2, respectively, which are propagated to first order. The quantities g, k, r, u, ta, tb, s1 and s2 are all positive.
-/

open Real

namespace ACoupledWirePairInitialVoltages

/-- At t = 0, the sum V₁ + V₂ of the two wire voltages equals u. -/
theorem voltage_sum_starts_at_u (g k r u : ℝ) (hg : 0 < g) (hk : 0 < k) (hr : 0 < r) (hu : 0 < u) :
    u * (exp ((-0) / (r * g)) + exp ((-0) / (r * (g + 2 * k)))) / 2 + u * (exp ((-0) / (r * g)) - exp ((-0) / (r * (g + 2 * k)))) / 2 = u := by
  norm_num

/-- At t = 0, the difference V₁ − V₂ of the two wire voltages equals u. -/
theorem voltage_difference_starts_at_u (g k r u : ℝ) (hg : 0 < g) (hk : 0 < k) (hr : 0 < r) (hu : 0 < u) :
    u * (exp ((-0) / (r * g)) + exp ((-0) / (r * (g + 2 * k)))) / 2 - u * (exp ((-0) / (r * g)) - exp ((-0) / (r * (g + 2 * k)))) / 2 = u := by
  norm_num

/-- For the capacitance ratio κ = (tb/ta − 1)/2, the first-order variance expression (∂κ/∂ta)²·s1² + (∂κ/∂tb)²·s2² equals (tb/(2·ta))²·(s1²/ta² + s2²/tb²). -/
theorem first_order_variance_of_capacitance_ratio (ta tb s1 s2 : ℝ) (hta : 0 < ta) (htb : 0 < tb) (hs1 : 0 < s1) (hs2 : 0 < s2) :
    (deriv (fun ta ↦ (tb / ta - 1) / 2) ta) ^ 2 * s1 ^ 2 + (deriv (fun tb ↦ (tb / ta - 1) / 2) tb) ^ 2 * s2 ^ 2 = (tb / (2 * ta)) ^ 2 * (s1 ^ 2 / ta ^ 2 + s2 ^ 2 / tb ^ 2) := by
  have hder1 : HasDerivAt (fun ta ↦ (tb / ta - 1) / 2) _ ta :=
    (((hasDerivAt_const _ tb).fun_div (hasDerivAt_id' _) (by positivity)).sub_const 1).div_const 2
  have hder2 : HasDerivAt (fun tb ↦ (tb / ta - 1) / 2) _ tb :=
    (((hasDerivAt_id' _).div_const ta).sub_const 1).div_const 2
  rw [hder1.deriv, hder2.deriv]
  field_simp
  ring

end ACoupledWirePairInitialVoltages
